import Mathlib

/-!
# Plastic constraint of a thin solder disc in tension

A solder disc of radius a and thickness t is pulled between rigid, bonded pads; r is the distance from the axis, z the height above the midplane. The solder is perfectly plastic (von Mises), with uniaxial flow stress s and shear yield stress k0 = s/√3. The slab model assumes a free rim, equal radial and hoop stresses, shear traction k0 at both pads, and axial stress exceeding radial stress by s. Its estimate of the mean tensile stress is slab = s(1 + 2a/(3√3 t)). In the power balance, v is the pads' separation speed, and c0 is the radius of a core where pad traction rises linearly from zero to k0. With uniform pad shear stress p replacing k0, fa and fb are the slab-model mean stresses of two joints with thicknesses t and w and equal a, s, p.
-/

open Real

namespace PlasticConstraintOfAThinSolder

/-- The radial stress σ_r = 2(s/√3)(a − r)/t satisfies the slab force balance dσ_r/dr + 2·k0/t = 0. -/
theorem linear_radial_stress_satisfies_slab_balance (r a t s k0 : ℝ) (hr : 0 < r) (ha : 0 < a) (ht : 0 < t) (hs : 0 < s) (ek0 : k0 = s / √3) :
    deriv (fun r ↦ 2 * (s / √3) * (a - r) / t) r + 2 * k0 / t = 0 := by
  subst ek0
  have hder : HasDerivAt (fun r ↦ 2 * (s / √3) * (a - r) / t) _ r :=
    (((hasDerivAt_id' _).const_sub a).const_mul (2 * (s / √3))).div_const t
  rw [hder.deriv]
  ring

/-- At r = 2a/3, the axial stress s + 2(s/√3)(a − r)/t equals the slab estimate of the mean tensile stress. -/
theorem axial_stress_at_two_thirds_radius_eq_slab_mean (a t s slab : ℝ) (ha : 0 < a) (ht : 0 < t) (hs : 0 < s)
    (eslab : slab = s * (1 + 2 * a / (3 * √3 * t))) :
    s + 2 * (s / √3) * (a - 2 * a / 3) / t = slab := by
  subst eslab
  ring

/-- The trial velocity field u_r = −v·r/(2t), u_z = v·z/t has zero divergence for r > 0: (1/r)·d(r·u_r)/dr + du_z/dz = 0. -/
theorem trial_velocity_field_conserves_volume (r t v z : ℝ) (hr : 0 < r) (ht : 0 < t) (hv : 0 < v) :
    deriv (fun r ↦ r * ((-v) * r / (2 * t))) r / r + deriv (fun z ↦ v * z / t) z = 0 := by
  have hder1 : HasDerivAt (fun r ↦ r * ((-v) * r / (2 * t))) _ r :=
    (hasDerivAt_id' _).fun_mul (((hasDerivAt_id' _).const_mul (-v)).div_const (2 * t))
  have hder2 : HasDerivAt (fun z ↦ v * z / t) _ z :=
    ((hasDerivAt_id' _).const_mul v).div_const t
  rw [hder1.deriv, hder2.deriv]
  field_simp
  ring

/-- If two joints of different thicknesses t and w have the mean stresses fa = s + 2p·a/(3t) and fb = s + 2p·a/(3w), then the flow stress s equals (w·fb − t·fa)/(w − t). -/
theorem flow_stress_from_two_joints (a t s w p fa fb : ℝ) (ha : 0 < a) (ht : 0 < t) (hs : 0 < s) (hw : 0 < w) (hp : 0 < p)
    (hne : w - t ≠ 0) (efa : fa = s + 2 * p * a / (3 * t))
    (efb : fb = s + 2 * p * a / (3 * w)) :
    (w * fb - t * fa) / (w - t) = s := by
  subst efb efa
  field_simp
  ring

/-- If two joints of different thicknesses t and w have the mean stresses fa = s + 2p·a/(3t) and fb = s + 2p·a/(3w), then the pad shear stress p equals 3t·w·(fa − fb)/(2a(w − t)). -/
theorem pad_shear_stress_from_two_joints (a t s w p fa fb : ℝ) (ha : 0 < a) (ht : 0 < t) (hs : 0 < s) (hw : 0 < w) (hp : 0 < p)
    (hne : 2 * a * (w - t) ≠ 0) (efa : fa = s + 2 * p * a / (3 * t))
    (efb : fb = s + 2 * p * a / (3 * w)) :
    3 * t * w * (fa - fb) / (2 * a * (w - t)) = p := by
  subst efb efa
  grind

/-- The ratio of k0·c0³/(6a²t), the reduction of the pad term of the power balance due to the core, to the full pad term 2·k0·a/(3t) is (c0/a)³/4. -/
theorem relative_core_reduction_of_pad_term (a t s c0 k0 : ℝ) (ha : 0 < a) (ht : 0 < t) (hs : 0 < s) (hc0 : 0 < c0)
    (ek0 : k0 = s / √3) :
    k0 * c0 ^ 3 / (6 * a ^ 2 * t) / (2 * k0 * a / (3 * t)) = (c0 / a) ^ 3 / 4 := by
  subst ek0
  field_simp
  ring

end PlasticConstraintOfAThinSolder
